import Mathlib

/-!
# Screening by free and bound holes in a partly ionised semiconductor

A semiconductor contains acceptors, each binding at most one hole, and fully ionised donors. Free holes form a classical gas, electrons are neglected, and the acceptors are in equilibrium with the valence band in a static potential φ. A is the acceptor density, D the donor density and P the free-hole density at φ = 0. Per acceptor, d is the number of donors and t the probability, at φ = 0, that the acceptor holds a hole. Neutrality at φ = 0 makes the number of free holes per acceptor P/A = 1 − d − t, with d = D/A.

The hole response S is minus the derivative of the mean number of holes per acceptor, free and bound, with respect to eφ/(kT), taken at φ = 0. It is used here in the form S = P/A + t(1 − t).
-/

open Real

namespace ScreeningByFreeAndBoundHoles

/-- The hole response per volume, A·S, is the free-hole density P plus the bound-hole term (P + D)(A − D − P)/A. -/
theorem hole_response_per_volume_eq_free_add_bound (P D A : ℝ) (hP : 0 < P) (hD : 0 < D) (hA : 0 < A) :
    A * (P / A + (1 - D / A - P / A) * (P / A + D / A)) = P + (P + D) * (A - D - P) / A := by
  field_simp

/-- Under neutrality, the hole response per acceptor equals its full-ionisation value 1 − d minus the square of the probability t that an acceptor holds a hole. -/
theorem hole_response_eq_full_ionisation_sub_sq (t d : ℝ) (ht : 0 < t) (hd : 0 < d) :
    1 - d - t + t * (1 - t) = 1 - d - t ^ 2 := by
  ring

end ScreeningByFreeAndBoundHoles
